import Mathlib

/-!
# Wall angle of a bevelled oxide etched under a mask

An oxide layer on a substrate that does not etch is etched isotropically at a constant rate. A glass layer of negligible thickness between oxide and mask is undercut laterally at the constant, faster rate V, which gradually bares the oxide surface. This gives the oxide a straight sloping wall at an acute angle θ to the substrate, measured inside the oxide.

k is the oxide etch rate divided by V and equals sin θ, so √(1 − k²) is cos θ and k · V is the oxide etch rate. D is the oxide thickness, and W is the horizontal distance between the top edge and the foot of the straight wall, so θ = arctan(D / W).
-/

open Real

namespace WallAngleOfABevelledOxide

/-- The time per unit oxide thickness from which the whole wall is straight, written as (tan θ + cot θ) / V, equals 1 / (k · V · cos θ). -/
theorem straight_wall_time_per_thickness (V k : ℝ) (hV : 0 < V) (hk : 0 < k) (hne : √(1 - k ^ 2) ≠ 0)
    (hne1 : k * V * √(1 - k ^ 2) ≠ 0) :
    (k / √(1 - k ^ 2) + √(1 - k ^ 2) / k) / V = 1 / (k * V * √(1 - k ^ 2)) := by
  grind

/-- The derivative of the wall angle with respect to the oxide thickness D at fixed W, multiplied by D, is D · W / (D² + W²). -/
theorem thickness_mul_deriv_wall_angle (D W : ℝ) (hD : 0 < D) (hW : 0 < W) :
    deriv (fun D ↦ arctan (D / W)) D * D = D * W / (D ^ 2 + W ^ 2) := by
  have hder : HasDerivAt (fun D ↦ arctan (D / W)) _ D :=
    ((hasDerivAt_id' _).div_const W).arctan
  rw [hder.deriv]
  field_simp
  ring

/-- The derivative of the wall angle with respect to the horizontal wall width W at fixed D, multiplied by W, is −D · W / (D² + W²). -/
theorem width_mul_deriv_wall_angle (D W : ℝ) (hD : 0 < D) (hW : 0 < W) :
    deriv (fun W ↦ arctan (D / W)) W * W = (-D) * W / (D ^ 2 + W ^ 2) := by
  have hder : HasDerivAt (fun W ↦ arctan (D / W)) _ W :=
    ((hasDerivAt_const _ D).fun_div (hasDerivAt_id' _) (by positivity)).arctan
  rw [hder.deriv]
  field_simp
  ring

end WallAngleOfABevelledOxide
